import Mathlib

/-!
# Rim edges of a cup wheel near the wafer axis

A cup wheel grinds a flat wafer, with the tilt between their axes neglected. The centreline of the wheel rim is a circle of radius b that passes through the wafer axis. The rim has width w, so its outer edge has radius b + w/2 and its inner edge b − w/2, both measured from the wheel centre. Both b and w are positive. The polar angle φ about the wafer axis is measured from the direction of the wheel centre. By the law of cosines, a circle of radius r about the wafer axis meets a rim edge of radius ρ where cos φ = (b² + r² − ρ²)/(2br). The theorems evaluate this expression for the two edges at r = w/2.
-/

open Real

namespace RimEdgesOfACupWheel

/-- On the circle of radius w/2 about the wafer axis, the expression for cos φ at the outer edge of the rim equals −1. -/
theorem cos_angle_outer_edge_at_half_width (b w : ℝ) (hb : 0 < b) (hw : 0 < w) :
    ((w / 2) ^ 2 - b * w - w ^ 2 / 4) / (2 * b * (w / 2)) = -1 := by
  field_simp
  ring

/-- On the circle of radius w/2 about the wafer axis, the expression for cos φ at the inner edge of the rim equals 1. -/
theorem cos_angle_inner_edge_at_half_width (b w : ℝ) (hb : 0 < b) (hw : 0 < w) :
    ((w / 2) ^ 2 + b * w - w ^ 2 / 4) / (2 * b * (w / 2)) = 1 := by
  field_simp
  ring

end RimEdgesOfACupWheel
